import Mathlib

/-!
# Screening of random oxide charges by a two-dimensional electron layer

A thin electron layer lies at z = 0 in a medium of uniform permittivity ε. Charges +e with areal density nn lie at random in the plane z = a > 0. Classical electrostatics applies.

For perfect screening, the layer is a grounded plane, and each charge has an image −e at z = −a; r is the lateral distance from the charge.

For linear screening, the energy comprises Coulomb terms and a local compression cost. Here q is the wave number of a density mode, s = e²D/(2ε) is the screening wave number, and D is the derivative of electron density with respect to chemical potential. The variable u is the mode's electron density amplitude divided by that of the charges' number density.

For the percolation problem, lengths are measured in units of a and densities in units of √nn/a.
-/

open Real

namespace ScreeningOfRandomOxideChargesBy

/-- For the potential of a charge and its image, in units of e/ε, minus the z-derivative at z = 0 equals −a/(2π(r² + a²)^(3/2)). This is the sheet charge density induced in the layer at lateral distance r > 0, divided by e. -/
theorem induced_sheet_charge_from_image_potential (r a : ℝ) (hr : 0 < r) (ha : 0 < a) (hne : √(r ^ 2 + (0 - a) ^ 2) ≠ 0)
    (hne1 : √(r ^ 2 + (0 + a) ^ 2) ≠ 0) :
    -deriv (fun z ↦ (1 / √(r ^ 2 + (z - a) ^ 2) - 1 / √(r ^ 2 + (z + a) ^ 2)) / (4 * π)) 0 = (-a) / (2 * π * (√(r ^ 2 + a ^ 2)) ^ 3) := by
  have hder : HasDerivAt (fun z ↦ (1 / √(r ^ 2 + (z - a) ^ 2) - 1 / √(r ^ 2 + (z + a) ^ 2)) / (4 * π)) _ 0 :=
    (((hasDerivAt_const _ 1).fun_div (((((hasDerivAt_id' _).sub_const a).fun_pow 2).const_add (r ^ 2)).sqrt (by positivity)) (by positivity)).fun_sub ((hasDerivAt_const _ 1).fun_div (((((hasDerivAt_id' _).add_const a).fun_pow 2).const_add (r ^ 2)).sqrt (by positivity)) (by positivity))).div_const (4 * π)
  rw [hder.deriv]
  ring

/-- The energy of a mode with wave number q, which up to a constant factor is (1/q + 1/s)u²/2 − exp(−qa)u/q, has zero derivative with respect to u at u = exp(−qa)·s/(q + s). -/
theorem mode_energy_stationary_at_screened_response (q a s : ℝ) (hq : 0 < q) (ha : 0 < a) (hs : 0 < s) :
    deriv (fun u ↦ (1 / q + 1 / s) * u ^ 2 / 2 - exp ((-q) * a) * u / q) (exp ((-q) * a) * s / (q + s)) = 0 := by
  have hder : HasDerivAt (fun u ↦ (1 / q + 1 / s) * u ^ 2 / 2 - exp ((-q) * a) * u / q) _ (exp ((-q) * a) * s / (q + s)) :=
    ((((hasDerivAt_id' _).fun_pow 2).const_mul (1 / q + 1 / s)).div_const 2).fun_sub (((hasDerivAt_id' _).const_mul (exp ((-q) * a))).div_const q)
  rw [hder.deriv]
  grind

/-- The scale factors in the Coulomb energy, (√nn/a)² from two densities, a⁴ from two area elements and 1/a from the kernel, multiply to nn·a. -/
theorem coulomb_energy_scale_factor (a nn : ℝ) (ha : 0 < a) (hnn : 0 < nn) :
    (√nn / a) ^ 2 * a ^ 4 / a = nn * a := by
  grind

end ScreeningOfRandomOxideChargesBy
